import Mathlib

/-!
# Thermal noise and bit decisions on a low-swing wire

A wire is one node of capacitance cs, joined through a resistance r to a noiseless source of voltage u. The source sends equally probable bits as 0 or the swing vs. The resistance is a classical heat bath; kt is Boltzmann's constant times temperature. In equilibrium the node voltage v is Gaussian with mean u and variance kt/cs, and the receiver decides from one sample. The log-likelihood ratio is ln(p₁/p₀), where p₁ and p₀ are the reading's probability densities for a one and a zero.

A distributed wire is modelled by three nodes with capacitances c1, c2, c3, whose equilibrium voltages v1, v2, v3 are independent Gaussians with mean u and variances kt/c1, kt/c2, kt/c3.

In the relaxation theorem, s is the time since the source switched to u, and v is the mean node voltage at s = 0.
-/

open Real

namespace ThermalNoiseAndBitDecisionsOn

/-- The energy of capacitor and source, cs·v²/2 − u·cs·v, equals cs·(v − u)²/2 minus the term cs·u²/2, which does not depend on v. -/
theorem node_and_source_energy_completed_square (cs u v : ℝ) (hcs : 0 < cs) (hu : 0 < u) :
    cs * v ^ 2 / 2 - u * cs * v = cs * (v - u) ^ 2 / 2 - cs * u ^ 2 / 2 := by
  ring

/-- The single-node log-likelihood ratio, (v² − (v − vs)²)/(2·kt/cs), equals vs·(v − vs/2) divided by the noise variance kt/cs. -/
theorem log_likelihood_ratio_linear_about_mid_swing (cs kt vs v : ℝ) (hcs : 0 < cs) (hkt : 0 < kt) (hvs : 0 < vs) :
    (v ^ 2 - (v - vs) ^ 2) / (2 * kt / cs) = vs * (v - vs / 2) / (kt / cs) := by
  ring

/-- Twice the energy cs·(vs/2)²/2 needed to carry the node from its level to mid-swing, divided by kt, equals cs·vs²/(4·kt). -/
theorem twice_mid_swing_energy_over_thermal_energy (cs kt vs : ℝ) (hcs : 0 < cs) (hkt : 0 < kt) (hvs : 0 < vs) :
    2 * (cs * (vs / 2) ^ 2 / 2) / kt = cs * vs ^ 2 / (4 * kt) := by
  ring

/-- For three nodes with total capacitance C = c1 + c2 + c3, the sum of the nodes' log-likelihood ratios equals C·vs/kt times the capacitance-weighted mean voltage's excess over mid-swing vs/2. -/
theorem three_node_log_likelihood_ratio_via_weighted_mean (kt vs c1 c2 c3 v1 v2 v3 : ℝ) (hkt : 0 < kt) (hvs : 0 < vs) (hc1 : 0 < c1) (hc2 : 0 < c2)
    (hc3 : 0 < c3) :
    (c1 * (v1 ^ 2 - (v1 - vs) ^ 2) + c2 * (v2 ^ 2 - (v2 - vs) ^ 2) + c3 * (v3 ^ 2 - (v3 - vs) ^ 2)) / (2 * kt) = (c1 + c2 + c3) * vs / kt * ((c1 * v1 + c2 * v2 + c3 * v3) / (c1 + c2 + c3) - vs / 2) := by
  field_simp
  ring

/-- The node variances kt/c1, kt/c2 and kt/c3, each multiplied by the square of that node's share of the total capacitance, sum to kt/(c1 + c2 + c3). -/
theorem three_node_weighted_variance_eq_kt_over_total_capacitance (kt c1 c2 c3 : ℝ) (hkt : 0 < kt) (hc1 : 0 < c1) (hc2 : 0 < c2) (hc3 : 0 < c3) :
    (c1 / (c1 + c2 + c3)) ^ 2 * kt / c1 + (c2 / (c1 + c2 + c3)) ^ 2 * kt / c2 + (c3 / (c1 + c2 + c3)) ^ 2 * kt / c3 = kt / (c1 + c2 + c3) := by
  field_simp

/-- The voltage V(s) = u + (v − u)·exp(−s/(r·cs)) satisfies the noise-averaged circuit equation r·cs·dV/ds = u − V at times s > 0, for a source level u > 0. -/
theorem exponential_relaxation_solves_mean_voltage_equation (cs r u s v : ℝ) (hcs : 0 < cs) (hr : 0 < r) (hu : 0 < u) (hs : 0 < s) :
    r * cs * deriv (fun s ↦ u + (v - u) * exp ((-s) / (r * cs))) s = u - (u + (v - u) * exp ((-s) / (r * cs))) := by
  have hder : HasDerivAt (fun s ↦ u + (v - u) * exp ((-s) / (r * cs))) _ s :=
    (((hasDerivAt_id' _).fun_neg.div_const (r * cs)).exp.const_mul (v - u)).const_add u
  rw [hder.deriv]
  field_simp
  ring

end ThermalNoiseAndBitDecisionsOn
